import Mathlib

/-!
# Net force on a spring-mounted plate above the electrostatic pull-in voltage

A plate of area A hangs on springs of constant k above a fixed electrode, with oil of permittivity ε in the gap. The gap at zero voltage is g, the displacement toward the electrode is x, and the voltage is V. The field is taken as uniform, the plate as an equipotential, and k as constant. The net spring and electrostatic force is then −kx + εAV²/[2(g − x)²], and the static pull-in voltage V_PI is given by V_PI² = 8kg³/(27εA).

In the theorems, s = (V/V_PI)² − 1 is the relative excess of the squared voltage over its pull-in value. The variable y = x/g − 1/3 is the displacement beyond the static pull-in point in units of g, so 2/3 − y is the remaining gap in those units. G is the net force divided by k·g.
-/

open Real

namespace NetForceOnASpringMounted

/-- For s > 0, y > 0 and a nonzero remaining gap, the scaled net force G = 4(1 + s)/[27(2/3 − y)²] − 1/3 − y equals [y²(1 − y) + 4s/27]/(2/3 − y)². -/
theorem net_force_over_common_denominator (s y G : ℝ) (hs : 0 < s) (hy : 0 < y) (hne : 27 * (2 / 3 - y) ^ 2 ≠ 0)
    (hne1 : (2 / 3 - y) ^ 2 ≠ 0) (eG : G = 4 * (1 + s) / (27 * (2 / 3 - y) ^ 2) - 1 / 3 - y) :
    G = (y ^ 2 * (1 - y) + 4 * s / 27) / (2 / 3 - y) ^ 2 := by
  subst eG
  grind

/-- For y > 0, the factor 1 − y in the numerator of the net force, minus 9/4 times the square of the remaining gap 2/3 − y, equals 2y − 9y²/4. -/
theorem numerator_factor_minus_nine_fourths_gap_squared (y : ℝ) (hy : 0 < y) :
    1 - y - 9 * (2 / 3 - y) ^ 2 / 4 = 2 * y - 9 * y ^ 2 / 4 := by
  ring

end NetForceOnASpringMounted
